import Mathlib

/-!
# Back-bond oxidation on Si(111)-H: populations with one and two oxidized bonds

On a hydrogen-terminated Si(111) terrace, each surface silicon atom has one Si–H bond and three back bonds to the second layer. A back bond is oxidized when one oxygen atom has been inserted into it. The three back bonds of a site are taken to be oxidized independently, each with the same probability p, and any loss of hydrogen does not depend on how many are oxidized. The population Pₙ is the fraction of hydrogen-bearing sites with n oxidized back bonds. It is the coefficient of zⁿ in the generating function (1 − p + p·z)³, where z is a counting variable. The symbol g1 is the derivative of this function with respect to z at z = 0. The symbol x is the odds p/(1 − p) that a back bond is oxidized, so that p = x/(1 + x).
-/

open Real

namespace BackBondOxidationOnSiH

/-- The derivative of the generating function (1 − p + p·z)³ with respect to z at z = 0 is 3p(1 − p)², the population of sites with exactly one oxidized back bond. -/
theorem deriv_generating_function_at_zero_eq_one_oxidized_population (p g1 : ℝ) (hp : 0 < p) (eg1 : g1 = deriv (fun z ↦ (1 - p + p * z) ^ 3) 0) :
    g1 = 3 * p * (1 - p) ^ 2 := by
  subst eg1
  have hder : HasDerivAt (fun z ↦ (1 - p + p * z) ^ 3) _ 0 :=
    (((hasDerivAt_id' _).const_mul p).const_add (1 - p)).fun_pow 3
  rw [hder.deriv]
  ring

/-- With p = x/(1 + x), the population 3p(1 − p)² of sites with one oxidized back bond equals 3x/(1 + x)³. -/
theorem one_oxidized_population_in_terms_of_odds (x : ℝ) (hx : 0 < x) :
    3 * (x / (1 + x)) * (1 - x / (1 + x)) ^ 2 = 3 * x / (1 + x) ^ 3 := by
  field_simp
  ring

/-- With p = x/(1 + x), the population 3p²(1 − p) of sites with two oxidized back bonds equals 3x²/(1 + x)³. -/
theorem two_oxidized_population_in_terms_of_odds (x : ℝ) (hx : 0 < x) :
    3 * (x / (1 + x)) ^ 2 * (1 - x / (1 + x)) = 3 * x ^ 2 / (1 + x) ^ 3 := by
  field_simp
  ring

end BackBondOxidationOnSiH
